import Mathlib

/-!
# Diffusion of a phosphorus–vacancy pair in silicon

A phosphorus–vacancy pair diffuses in silicon (cubic lattice constant al, bond length ds = √3·al/4) without dissociating. The vacancy exchanges with the dopant at rate ws and moves to each of the dopant's three other neighbours at rate rs (reorientation); jumps are instantaneous and memoryless.

With x the dopant's displacement after time ts and u the dopant-to-vacancy vector, Ms = ⟨x²⟩ and gs = ⟨x·u⟩. The rate equations dMs/dts = ws·(ds²+2gs) and dgs/dts = −ws·ds²−lams·gs, with relaxation rate lams = 2ws+4rs, are taken as given. The theorems concern the closed forms
gs = −ws·ds²·(1−exp(−lams·ts))/lams,
Ms = ws·ds²·[fs·ts + (1−fs)(1−exp(−lams·ts))/lams],
where fs = 2rs/(ws+2rs) is the correlation factor.

Ds = al²·ws·rs/(16(ws+2rs)) is the pair's diffusion coefficient, the long-time limit of Ms/(6ts), and tst = ws/(4rs(ws+2rs)) is a crossover time.
-/

open Real

namespace DiffusionOfAPhosphorusVacancyPair

/-- The closed form of the mean square displacement Ms has time derivative ws·(ds² + 2gs), with gs given by its closed form. -/
theorem mean_square_displacement_solves_rate_equation (ws rs ts ds lams gs : ℝ) (hws : 0 < ws) (hrs : 0 < rs) (hts : 0 < ts) (hds : 0 < ds)
    (elams : lams = 2 * ws + 4 * rs)
    (egs : gs = (-ws) * ds ^ 2 * (1 - exp ((-lams) * ts)) / lams) :
    deriv (fun ts ↦ ws * ds ^ 2 * (2 * rs / (ws + 2 * rs) * ts + (1 - 2 * rs / (ws + 2 * rs)) * (1 - exp ((-(2 * ws + 4 * rs)) * ts)) / (2 * ws + 4 * rs))) ts = ws * (ds ^ 2 + 2 * gs) := by
  subst egs elams
  have hder : HasDerivAt (fun ts ↦ ws * ds ^ 2 * (2 * rs / (ws + 2 * rs) * ts + (1 - 2 * rs / (ws + 2 * rs)) * (1 - exp ((-(2 * ws + 4 * rs)) * ts)) / (2 * ws + 4 * rs))) _ ts :=
    (((hasDerivAt_id' _).const_mul (2 * rs / (ws + 2 * rs))).fun_add (((((hasDerivAt_id' _).const_mul (-(2 * ws + 4 * rs))).exp.const_sub 1).const_mul (1 - 2 * rs / (ws + 2 * rs))).div_const (2 * ws + 4 * rs))).const_mul (ws * ds ^ 2)
  rw [hder.deriv]
  field_simp
  ring

/-- The closed form of the correlation gs between displacement and dopant-to-vacancy vector has time derivative −ws·ds² − lams·gs. -/
theorem displacement_bond_correlation_solves_rate_equation (ws rs ts ds lams gs : ℝ) (hws : 0 < ws) (hrs : 0 < rs) (hts : 0 < ts) (hds : 0 < ds)
    (elams : lams = 2 * ws + 4 * rs)
    (egs : gs = (-ws) * ds ^ 2 * (1 - exp ((-lams) * ts)) / lams) :
    deriv (fun ts ↦ (-ws) * ds ^ 2 * (1 - exp ((-(2 * ws + 4 * rs)) * ts)) / (2 * ws + 4 * rs)) ts = (-ws) * ds ^ 2 - lams * gs := by
  subst egs elams
  have hder : HasDerivAt (fun ts ↦ (-ws) * ds ^ 2 * (1 - exp ((-(2 * ws + 4 * rs)) * ts)) / (2 * ws + 4 * rs)) _ ts :=
    ((((hasDerivAt_id' _).const_mul (-(2 * ws + 4 * rs))).exp.const_sub 1).const_mul ((-ws) * ds ^ 2)).div_const (2 * ws + 4 * rs)
  rw [hder.deriv]
  field_simp
  ring

/-- The closed form of the mean square displacement Ms vanishes at time zero. -/
theorem mean_square_displacement_initially_zero (ws rs ds : ℝ) (hws : 0 < ws) (hrs : 0 < rs) (hds : 0 < ds) :
    ws * ds ^ 2 * (2 * rs / (ws + 2 * rs) * 0 + (1 - 2 * rs / (ws + 2 * rs)) * (1 - exp ((-(2 * ws + 4 * rs)) * 0)) / (2 * ws + 4 * rs)) = 0 := by
  norm_num

/-- The closed form of the correlation gs vanishes at time zero. -/
theorem displacement_bond_correlation_initially_zero (ws rs ds : ℝ) (hws : 0 < ws) (hrs : 0 < rs) (hds : 0 < ds) :
    (-ws) * ds ^ 2 * (1 - exp ((-(2 * ws + 4 * rs)) * 0)) / (2 * ws + 4 * rs) = 0 := by
  norm_num

/-- The pair's diffusion coefficient equals al²·ws/32 times the correlation factor fs. -/
theorem diffusion_coefficient_in_terms_of_correlation_factor (ws rs al Ds fs : ℝ) (hws : 0 < ws) (hrs : 0 < rs) (hal : 0 < al)
    (eDs : Ds = al ^ 2 * ws * rs / (16 * (ws + 2 * rs))) (efs : fs = 2 * rs / (ws + 2 * rs)) :
    al ^ 2 * ws * fs / 32 = Ds := by
  subst efs eDs
  field_simp
  ring

/-- At fixed reorientation rate, the derivative of the diffusion coefficient with respect to the exchange rate ws is al²/32 at ws = 0. -/
theorem diffusion_slope_at_zero_exchange_rate (rs al : ℝ) (hrs : 0 < rs) (hal : 0 < al) (hne : 16 * (0 + 2 * rs) ≠ 0) :
    deriv (fun ws ↦ al ^ 2 * ws * rs / (16 * (ws + 2 * rs))) 0 = al ^ 2 / 32 := by
  have hder : HasDerivAt (fun ws ↦ al ^ 2 * ws * rs / (16 * (ws + 2 * rs))) _ 0 :=
    (((hasDerivAt_id' _).const_mul (al ^ 2)).mul_const rs).fun_div (((hasDerivAt_id' _).add_const (2 * rs)).const_mul 16) (by positivity)
  rw [hder.deriv]
  field_simp
  ring

/-- At fixed exchange rate, the derivative of the diffusion coefficient with respect to the reorientation rate rs is al²/16 at rs = 0. -/
theorem diffusion_slope_at_zero_reorientation_rate (ws al : ℝ) (hws : 0 < ws) (hal : 0 < al) (hne : 16 * (ws + 2 * 0) ≠ 0) :
    deriv (fun rs ↦ al ^ 2 * ws * rs / (16 * (ws + 2 * rs))) 0 = al ^ 2 / 16 := by
  have hder : HasDerivAt (fun rs ↦ al ^ 2 * ws * rs / (16 * (ws + 2 * rs))) _ 0 :=
    ((hasDerivAt_id' _).const_mul (al ^ 2 * ws)).fun_div ((((hasDerivAt_id' _).const_mul 2).const_add ws).const_mul 16) (by positivity)
  rw [hder.deriv]
  field_simp
  ring

/-- At ws = 2rs the diffusion coefficient is half of al²·rs/16, its fast-exchange asymptote. -/
theorem diffusion_is_half_asymptote_at_rate_crossover (rs al : ℝ) (hrs : 0 < rs) (hal : 0 < al) :
    al ^ 2 * (2 * rs) * rs / (16 * (2 * rs + 2 * rs)) = al ^ 2 * rs / 16 / 2 := by
  field_simp
  ring

/-- The diffusion coefficient is zero when the reorientation rate is zero, for any positive exchange rate. -/
theorem diffusion_vanishes_without_reorientation (ws al : ℝ) (hws : 0 < ws) (hal : 0 < al) (hne : 16 * (ws + 2 * 0) ≠ 0) :
    al ^ 2 * ws * 0 / (16 * (ws + 2 * 0)) = 0 := by
  ring

/-- The mean square displacement exceeds its diffusive term ws·ds²·fs·ts by ds²·(1 − fs)²·(1 − exp(−lams·ts))/2. -/
theorem mean_square_displacement_excess_over_diffusive_term (ws rs ts ds fs lams Ms : ℝ) (hws : 0 < ws) (hrs : 0 < rs) (hts : 0 < ts) (hds : 0 < ds)
    (efs : fs = 2 * rs / (ws + 2 * rs)) (elams : lams = 2 * ws + 4 * rs)
    (eMs : Ms = ws * ds ^ 2 * (fs * ts + (1 - fs) * (1 - exp ((-lams) * ts)) / lams)) :
    Ms - ws * ds ^ 2 * fs * ts = ds ^ 2 * (1 - fs) ^ 2 * (1 - exp ((-lams) * ts)) / 2 := by
  subst eMs elams efs
  field_simp
  ring

/-- At time tst the diffusive term of the mean square displacement equals its constant long-time offset ds²·(1 − fs)²/2. -/
theorem diffusive_term_equals_offset_at_crossover_time (ws rs ds fs tst : ℝ) (hws : 0 < ws) (hrs : 0 < rs) (hds : 0 < ds)
    (efs : fs = 2 * rs / (ws + 2 * rs)) (etst : tst = ws / (4 * rs * (ws + 2 * rs))) :
    ws * ds ^ 2 * fs * tst = ds ^ 2 * (1 - fs) ^ 2 / 2 := by
  subst etst efs
  field_simp
  ring

/-- At fixed reorientation rate, the logarithmic derivative of the diffusion coefficient with respect to the exchange rate, (ws/Ds)·∂Ds/∂ws, equals the correlation factor fs. -/
theorem log_derivative_in_exchange_rate_is_correlation_factor (ws rs al Ds fs : ℝ) (hws : 0 < ws) (hrs : 0 < rs) (hal : 0 < al)
    (eDs : Ds = al ^ 2 * ws * rs / (16 * (ws + 2 * rs))) (efs : fs = 2 * rs / (ws + 2 * rs)) :
    ws * deriv (fun ws ↦ al ^ 2 * ws * rs / (16 * (ws + 2 * rs))) ws / Ds = fs := by
  subst efs eDs
  have hder : HasDerivAt (fun ws ↦ al ^ 2 * ws * rs / (16 * (ws + 2 * rs))) _ ws :=
    (((hasDerivAt_id' _).const_mul (al ^ 2)).mul_const rs).fun_div (((hasDerivAt_id' _).add_const (2 * rs)).const_mul 16) (by positivity)
  rw [hder.deriv]
  field_simp
  ring

end DiffusionOfAPhosphorusVacancyPair
